import Mathlib

/-!
# Uniform scaling of the energy of Li⁺ in a two-Gaussian basis

Li⁺ is treated nonrelativistically, in atomic units, with both electrons in the normalised orbital (g_a + t·g_b)/√N. The normalised s Gaussians g_a and g_b, centred on the nucleus, have exponents a and b and overlap S = [2√(ab)/(a + b)]^(3/2); t is the mixing coefficient and N = 1 + 2tS + t². The kinetic energy of the two electrons is taken as 3a/N + [6ab/(a + b)]·2tS/N + 3b·t²/N.

Rescaling by the factor eta multiplies both exponents by eta² at fixed t. Ts is the kinetic energy of the unscaled state, and Ws = −V is minus its total Coulomb energy V; both are assumed positive. Kinetic energy scales as eta² and Coulomb energy as eta, so the energy of the rescaled state is taken as E(eta) = eta²·Ts − eta·Ws.
-/

open Real

namespace UniformScalingOfTheEnergyOf

/-- The derivative of the energy E(eta) with respect to the scale factor vanishes at eta = Ws/(2·Ts). -/
theorem energy_stationary_at_optimal_scale (Ts Ws : ℝ) (hTs : 0 < Ts) (hWs : 0 < Ws) :
    deriv (fun eta ↦ eta ^ 2 * Ts - eta * Ws) (Ws / (2 * Ts)) = 0 := by
  have hder : HasDerivAt (fun eta ↦ eta ^ 2 * Ts - eta * Ws) _ (Ws / (2 * Ts)) :=
    (((hasDerivAt_id' _).fun_pow 2).mul_const Ts).fun_sub ((hasDerivAt_id' _).mul_const Ws)
  rw [hder.deriv]
  grind

/-- At the scale eta = Ws/(2·Ts), the energy equals −Ws²/(4·Ts). -/
theorem energy_at_optimal_scale (Ts Ws : ℝ) (hTs : 0 < Ts) (hWs : 0 < Ws) :
    (Ws / (2 * Ts)) ^ 2 * Ts - Ws / (2 * Ts) * Ws = (-Ws ^ 2) / (4 * Ts) := by
  field_simp
  ring

/-- The unscaled energy Ts − Ws exceeds the energy at the scale eta = Ws/(2·Ts) by (2·Ts − Ws)²/(4·Ts), that is, by (2·Ts + V)²/(4·Ts). -/
theorem energy_drop_from_rescaling (Ts Ws : ℝ) (hTs : 0 < Ts) (hWs : 0 < Ws) :
    Ts - Ws - ((Ws / (2 * Ts)) ^ 2 * Ts - Ws / (2 * Ts) * Ws) = (2 * Ts - Ws) ^ 2 / (4 * Ts) := by
  field_simp
  ring

/-- With the mixing coefficient t set to 0, which deletes g_b from the orbital, the expression for the kinetic energy of the two electrons reduces to 3a. -/
theorem kinetic_energy_of_single_gaussian (a b : ℝ) (ha : 0 < a) (hb : 0 < b)
    (hne : 1 + 2 * 0 * (√(2 * √(a * b) / (a + b))) ^ 3 + 0 ^ 2 ≠ 0) :
    3 * a * (1 / (1 + 2 * 0 * (√(2 * √(a * b) / (a + b))) ^ 3 + 0 ^ 2)) + 6 * a * b / (a + b) * (2 * 0 * (√(2 * √(a * b) / (a + b))) ^ 3 / (1 + 2 * 0 * (√(2 * √(a * b) / (a + b))) ^ 3 + 0 ^ 2)) + 3 * b * (0 ^ 2 / (1 + 2 * 0 * (√(2 * √(a * b) / (a + b))) ^ 3 + 0 ^ 2)) = 3 * a := by
  ring

end UniformScalingOfTheEnergyOf
